import Mathlib

/-!
# Light lost by cutting off the Airy kernel: steps of the tail estimate

Scalar, incoherent, in-focus imaging through a uniform, aberration-free circular pupil has the unit-area Airy kernel J₁²(v)/(πρ²), where ρ is the radial distance at the wafer and J₁ is a Bessel function. In the theorems, l is the wavelength, n the numerical aperture, r the kernel's cutoff radius, and v = 2πnρ/l the dimensionless radial coordinate.

Cutting off the kernel without renormalising loses the fraction ε = 2∫J₁²(v)/v dv of the clear-field intensity, integrated from V = 2πnr/l to infinity. For large v, J₁²(v) ≈ (1 − sin 2v)/(πv). Replacing this by its peak envelope 2/(πv) gives the wrong estimate 4/(πV). Averaging over the rings gives the correct leading term 2/(πV); the oscillating part, proportional to ∫sin(2v)/v² dv, is integrated by parts. These estimates are taken as given; the theorems verify algebra and calculus steps.
-/

open Real

namespace LightLostByCuttingOffThe

/-- At V = 2πnr/l, the wrong peak-envelope estimate 4/(πV) of the lost fraction equals 2l/(π²nr), for positive cutoff radius r, wavelength l and numerical aperture n. -/
theorem peak_envelope_estimate_in_optical_parameters (r l n : ℝ) (hr : 0 < r) (hl : 0 < l) (hn : 0 < n) :
    4 / (π * (2 * π * n * r / l)) = 2 * l / (π ^ 2 * n * r) := by
  field_simp
  ring

/-- For v > 0, the derivative with respect to v of −cos(2v)/(2v²), the boundary term in the integration by parts of the oscillating tail, is sin(2v)/v² + cos(2v)/v³. -/
theorem deriv_of_oscillating_tail_boundary_term (v : ℝ) (hv : 0 < v) :
    deriv (fun v ↦ (-cos (2 * v)) / (2 * v ^ 2)) v = sin (2 * v) / v ^ 2 + cos (2 * v) / v ^ 3 := by
  have hder : HasDerivAt (fun v ↦ (-cos (2 * v)) / (2 * v ^ 2)) _ v :=
    ((hasDerivAt_id' _).const_mul 2).cos.fun_neg.fun_div (((hasDerivAt_id' _).fun_pow 2).const_mul 2) (by positivity)
  rw [hder.deriv]
  field_simp
  ring

/-- At V = 2πnr/l, the averaged-ring estimate 2/(πV) of the lost fraction equals l/(π²nr), for positive cutoff radius r, wavelength l and numerical aperture n. -/
theorem averaged_ring_estimate_in_optical_parameters (r l n : ℝ) (hr : 0 < r) (hl : 0 < l) (hn : 0 < n) :
    2 / (π * (2 * π * n * r / l)) = l / (π ^ 2 * n * r) := by
  field_simp

end LightLostByCuttingOffThe
